import Mathlib

/-!
# Deuterium in nickel: elastic strain and site saturation

Deuterium gas at pressure p is in equilibrium with D atoms on interstitial sites of nickel, each holding at most one atom.

One dissolved atom sits at the centre of an isotropic elastic sphere of radius Rs with a free surface. Km is the bulk modulus and Gm the shear modulus. At distance r from the centre the radial displacement is As/r² + 4·Gm·As/(3·Km·Rs³)·r, where As is the coefficient of the 1/r² part. vs is the volume change of the sphere, its surface area times the surface displacement, and dil is the volume strain at r.

th is the occupied fraction of sites. The solution energy per atom falls linearly with th, by bb·kT·th. For an ideal gas, with the work of the gas pressure on the solid left out, equilibrium at fixed temperature T reads ln(th/(1 − th)) − bb·th = ln √(p/p₀), where p₀ depends only on T.
-/

open Real

namespace DeuteriumInNickelElasticStrainAnd

/-- The volume change of the free sphere is 4π·As, the contribution of the 1/r² displacement, times the factor 1 + 4·Gm/(3·Km). -/
theorem volume_change_of_free_sphere (Rs As Km Gm vs : ℝ) (hRs : 0 < Rs) (hAs : 0 < As) (hKm : 0 < Km) (hGm : 0 < Gm)
    (evs : vs = 4 * π * Rs ^ 2 * (As / Rs ^ 2 + 4 * Gm * As / (3 * Km * Rs ^ 3) * Rs)) :
    vs = 4 * π * As * (1 + 4 * Gm / (3 * Km)) := by
  subst evs
  field_simp

/-- At any distance r > 0 from the central atom, the volume strain of the displacement field is the fraction 4·Gm/(3·Km + 4·Gm) of the sphere's relative volume change. -/
theorem volume_strain_eq_fraction_of_relative_volume_change (r Rs As Km Gm dil vs : ℝ) (hr : 0 < r) (hRs : 0 < Rs) (hAs : 0 < As) (hKm : 0 < Km)
    (hGm : 0 < Gm)
    (edil : dil = deriv (fun r ↦ r ^ 2 * (As / r ^ 2 + 4 * Gm * As / (3 * Km * Rs ^ 3) * r)) r / r ^ 2)
    (evs : vs = 4 * π * Rs ^ 2 * (As / Rs ^ 2 + 4 * Gm * As / (3 * Km * Rs ^ 3) * Rs)) :
    dil = 4 * Gm / (3 * Km + 4 * Gm) * vs / (4 * π * Rs ^ 3 / 3) := by
  subst evs edil
  have hder : HasDerivAt (fun r ↦ r ^ 2 * (As / r ^ 2 + 4 * Gm * As / (3 * Km * Rs ^ 3) * r)) _ r :=
    ((hasDerivAt_id' _).fun_pow 2).fun_mul (((hasDerivAt_const _ As).fun_div ((hasDerivAt_id' _).fun_pow 2) (by positivity)).fun_add ((hasDerivAt_id' _).const_mul (4 * Gm * As / (3 * Km * Rs ^ 3))))
  rw [hder.deriv]
  field_simp
  ring

/-- The derivative of ln √(p/p₀), as given by the equilibrium relation, with respect to ln th is 1/(1 − th) − bb·th. -/
theorem log_derivative_of_sqrt_pressure_wrt_occupancy (th bb : ℝ) (hth : 0 < th) (hbb : 0 < bb) (hne : 1 - th ≠ 0) :
    th * deriv (fun th ↦ log (th / (1 - th)) - bb * th) th = 1 / (1 - th) - bb * th := by
  have hder : HasDerivAt (fun th ↦ log (th / (1 - th)) - bb * th) _ th :=
    (((hasDerivAt_id' _).fun_div ((hasDerivAt_id' _).const_sub 1) hne).log (by positivity)).fun_sub ((hasDerivAt_id' _).const_mul bb)
  rw [hder.deriv]
  field_simp
  ring

end DeuteriumInNickelElasticStrainAnd
